import Mathlib

/-!
# Centrifugal coefficients in the gradient formula for f(r)Y_lm

The gradient of ψ = f(r)Y_lm, with f twice differentiable and r > 0, expands in the vector spherical harmonics Y_{l,L,m} with L = l − 1 and L = l + 1. Write r̂Y_lm = Σ_L c_L Y_{l,L,m}, with r̂ the radial unit vector. The product rule 2∇ψ = ∇²(r r̂ψ) − r r̂∇²ψ then gives the coefficient of c_L Y_{l,L,m} in ∇ψ as f′ + [2 + l(l+1) − L(L+1)] f/(2r), where f′ = df/dr. This expression is taken as the premise. The theorems evaluate the factor [2 + l(l+1) − L(L+1)]/2 multiplying f/r for the two values of L. The symbol la is the orbital angular momentum quantum number l, treated as a positive real number.
-/

open Real

namespace CentrifugalCoefficientsInTheGradientFormula

/-- For L = l − 1, where L(L+1) = (l − 1)l, the factor [2 + l(l+1) − L(L+1)]/2 multiplying f/r equals l + 1. -/
theorem lowering_term_factor_eq_l_add_one (la : ℝ) (hla : 0 < la) :
    (2 + la * (la + 1) - (la - 1) * la) / 2 = la + 1 := by
  ring

/-- For L = l + 1, where L(L+1) = (l + 1)(l + 2), the factor [2 + l(l+1) − L(L+1)]/2 multiplying f/r equals −l. -/
theorem raising_term_factor_eq_neg_l (la : ℝ) (hla : 0 < la) :
    (2 + la * (la + 1) - (la + 1) * (la + 2)) / 2 = -la := by
  ring

end CentrifugalCoefficientsInTheGradientFormula
